import Mathlib

/-!
# Adsorbate condensation in the quasi-chemical approximation: isotherm slope and coexistence

Molecules adsorb, at most one per site, on a lattice with z neighbours per site. Each occupied neighbour pair has energy −|w|, and b = exp(|w|/kT). The activity is λ = q·exp(μ/kT), with μ the chemical potential and q one adsorbed molecule's partition function. In the quasi-chemical approximation, two neighbouring sites have weights 1 (both empty), a (left or right filled, each) and a²b (both filled).

The resulting relations are premises here: the coverage θ obeys θ/(1−θ) = a(1+ab)/(1+a), the isotherm is λ = a[(1+a)/(1+ab)]^(z−1), and phases coexist at λ = b^(−z/2). The symbol slope stands for d ln λ/d ln a.

For the triangular lattice (z = 6), put r = √b and a = x⁵/r; coexistence then reads x(r+x⁵) = 1+r·x⁵. The single symbol rx denotes the value (x⁴+x²+1)/(x(x²+1)) of r.
-/

open Real

namespace AdsorbateCondensationInTheQuasiChemical

/-- Along the quasi-chemical isotherm, d ln λ/d ln a, written as a times the derivative of ln λ with respect to a, equals 1 − (z−1)a(b−1)/[(1+a)(1+ab)]. -/
theorem isotherm_logarithmic_slope (a b z slope : ℝ) (ha : 0 < a) (hb : 0 < b) (hz : 0 < z)
    (eslope : slope = 1 - (z - 1) * a * (b - 1) / ((1 + a) * (1 + a * b))) :
    a * deriv (fun a ↦ log a + (z - 1) * (log (1 + a) - log (1 + a * b))) a = slope := by
  subst eslope
  have hder : HasDerivAt (fun a ↦ log a + (z - 1) * (log (1 + a) - log (1 + a * b))) _ a :=
    ((hasDerivAt_id' _).log (by positivity)).fun_add (((((hasDerivAt_id' _).const_add 1).log (by positivity)).fun_sub ((((hasDerivAt_id' _).mul_const b).const_add 1).log (by positivity))).const_mul (z - 1))
  rw [hder.deriv]
  field_simp
  ring

/-- At a = 1/√b, which is half coverage, the expression for d ln λ/d ln a equals 1 − (z−1)(√b−1)/(√b+1). -/
theorem isotherm_slope_at_half_coverage (b z : ℝ) (hb : 0 < b) (hz : 0 < z) :
    1 - (z - 1) * (1 / √b) * (b - 1) / ((1 + 1 / √b) * (1 + 1 / √b * b)) = 1 - (z - 1) * (√b - 1) / (√b + 1) := by
  grind

/-- For every x > 0, the value r = rx satisfies the coexistence condition for z = 6, x(r+x⁵) = 1 + r·x⁵. -/
theorem rx_satisfies_coexistence_condition (x rx : ℝ) (hx : 0 < x) (erx : rx = (x ^ 4 + x ^ 2 + 1) / (x * (x ^ 2 + 1))) :
    x * (rx + x ^ 5) = 1 + rx * x ^ 5 := by
  subst erx
  field_simp
  ring

/-- For x > 0, the coexistence value rx of √b equals u − 1/u, where u = x + 1/x. -/
theorem rx_in_terms_of_x_plus_inverse_x (x rx : ℝ) (hx : 0 < x) (erx : rx = (x ^ 4 + x ^ 2 + 1) / (x * (x ^ 2 + 1))) :
    rx = x + 1 / x - 1 / (x + 1 / x) := by
  subst erx
  field_simp
  ring

/-- For x > 0 and r = rx, the ratio of filled to empty sites, θ/(1−θ) = x⁵(1 + r·x⁵)/(r+x⁵), equals x⁶. -/
theorem filled_to_empty_ratio_at_coexistence (x rx : ℝ) (hx : 0 < x) (erx : rx = (x ^ 4 + x ^ 2 + 1) / (x * (x ^ 2 + 1))) :
    x ^ 5 * (1 + rx * x ^ 5) / (rx + x ^ 5) = x ^ 6 := by
  subst erx
  field_simp
  ring

end AdsorbateCondensationInTheQuasiChemical
